import Mathlib

/-!
# The Born–Handy correction in a Gaussian model of the H₂ B state

The B ¹Σᵤ⁺ state of H₂ is modelled as the singlet product of the σg and σu orbitals built from one normalised Gaussian of exponent α on each nucleus, with α independent of the bond length R. Atomic units are used, and μ is the reduced nuclear mass. The Born–Handy (adiabatic) correction is the sum over both nuclei of ‖∇ψ‖²/(2M), where ψ is the electronic function, ∇ the gradient in that nucleus's position and M its mass. In this model it equals εf with ε = α/(2μ); this result is taken as given.

The dimensionless variables are: es, which is η = αR² > 0; nE, which is n = 1/(exp(η) − 1); wE, which is w = ηn; and fE, which is f = 3 + n(3 − w). Derivatives are taken with respect to η, with n and w varying as functions of η.
-/

open Real

namespace TheBornHandyCorrectionInA

/-- For η > 0, the derivative of w = η/(exp(η) − 1) with respect to η is n − w(1 + n). -/
theorem deriv_w_wrt_eta (es nE wE : ℝ) (hes : 0 < es) (hne : exp es - 1 ≠ 0) (enE : nE = 1 / (exp es - 1))
    (ewE : wE = es * nE) :
    deriv (fun es ↦ es * (1 / (exp es - 1))) es = nE - wE * (1 + nE) := by
  subst ewE enE
  have hder : HasDerivAt (fun es ↦ es * (1 / (exp es - 1))) _ es :=
    (hasDerivAt_id' _).fun_mul ((hasDerivAt_const _ 1).fun_div ((hasDerivAt_id' _).exp.sub_const 1) hne)
  rw [hder.deriv]
  field_simp
  ring

/-- For η > 0, the factor f = 3 + n(3 − w), the model's Born–Handy correction in units of ε, has derivative df/dη = −n(1 + n)(3 − 2w) − n². -/
theorem deriv_born_handy_factor_wrt_eta (es nE wE : ℝ) (hes : 0 < es) (hne : exp es - 1 ≠ 0) (enE : nE = 1 / (exp es - 1))
    (ewE : wE = es * nE) :
    deriv (fun es ↦ 3 + 1 / (exp es - 1) * (3 - es * (1 / (exp es - 1)))) es = (-nE) * (1 + nE) * (3 - 2 * wE) - nE ^ 2 := by
  subst ewE enE
  have hder : HasDerivAt (fun es ↦ 3 + 1 / (exp es - 1) * (3 - es * (1 / (exp es - 1)))) _ es :=
    (((hasDerivAt_const _ 1).fun_div ((hasDerivAt_id' _).exp.sub_const 1) hne).fun_mul (((hasDerivAt_id' _).fun_mul ((hasDerivAt_const _ 1).fun_div ((hasDerivAt_id' _).exp.sub_const 1) hne)).const_sub 3)).const_add 3
  rw [hder.deriv]
  field_simp
  ring

/-- The product of η and the Born–Handy factor f can be written in η and w alone: ηf = 3η + 3w − w². -/
theorem eta_mul_born_handy_factor_in_terms_of_eta_and_w (es nE wE fE : ℝ) (hes : 0 < es) (hne : exp es - 1 ≠ 0) (enE : nE = 1 / (exp es - 1))
    (ewE : wE = es * nE) (efE : fE = 3 + nE * (3 - wE)) :
    es * fE = 3 * es + 3 * wE - wE ^ 2 := by
  subst efE ewE enE
  ring

end TheBornHandyCorrectionInA
